import Mathlib

/-!
# Dipole matrix elements of a rigid linear rotor

A rigid linear molecule without spin, electronic angular momentum or static fields has states |J,M⟩ with energies BJ(J+1). B is the rotational constant, J the rotational quantum number and M its projection on z. The dipole lies along the molecular axis, at angle θ to z.

With q = |M|, k = J − q and x = cos θ, the eigenfunctions are proportional to exp(iMφ) (sin θ)^q uₖ(x). The polynomials uₖ = xᵏ − γₖxᵏ⁻² + … of degree k have γₖ = k(k−1)/(2(2(k+q)−1)) and obey x uₖ = uₖ₊₁ + βₖuₖ₋₁, with βₖ = γₖ₊₁ − γₖ.

The symbols aup and adn denote the squared matrix elements ⟨J+1,M|cos θ|J,M⟩² and ⟨J−1,M|cos θ|J,M⟩², whose closed forms are taken as hypotheses. The energy-weighted sum rule reads Σ (E_J′ − E_J)⟨J′,M|cos θ|J,M⟩² = B⟨J,M|sin²θ|J,M⟩, summed over J′. The theorems treat all variables as real numbers.
-/

open Real

namespace DipoleMatrixElementsOfARigid

/-- For k > 0, q > 0 and nonzero denominators, the difference γₖ₊₁ − γₖ, which is the recurrence coefficient βₖ, equals (J² − q²)/((2J−1)(2J+1)) with J = k + q. -/
theorem recurrence_coefficient_closed_form (k q : ℝ) (hk : 0 < k) (hq : 0 < q) (hne : 2 * (2 * (k + q) - 1) ≠ 0)
    (hne1 : (2 * (k + q) - 1) * (2 * (k + q) + 1) ≠ 0) :
    k * (k + 1) / (2 * (2 * (k + q) + 1)) - k * (k - 1) / (2 * (2 * (k + q) - 1)) = ((k + q) ^ 2 - q ^ 2) / ((2 * (k + q) - 1) * (2 * (k + q) + 1)) := by
  grind

/-- For M > 0 and nonzero denominators, the closed forms aup = ((J+1)² − M²)/((2J+1)(2J+3)) and adn = (J² − M²)/((2J−1)(2J+1)) satisfy 2(J+1)·aup − 2J·adn = 1 − aup − adn. The two sides are those of the energy-weighted sum rule for cos θ, in units of B. -/
theorem squared_dipole_elements_satisfy_sum_rule (J M adn aup : ℝ) (hM : 0 < M) (hne : (2 * J - 1) * (2 * J + 1) ≠ 0)
    (hne1 : (2 * J + 1) * (2 * J + 3) ≠ 0)
    (eadn : adn = (J ^ 2 - M ^ 2) / ((2 * J - 1) * (2 * J + 1)))
    (eaup : aup = ((J + 1) ^ 2 - M ^ 2) / ((2 * J + 1) * (2 * J + 3))) :
    2 * (J + 1) * aup - 2 * J * adn = 1 - aup - adn := by
  subst eaup eadn
  grind

end DipoleMatrixElementsOfARigid
